import Mathlib

/-!
# Worst-pattern signal of coupled vertical bitlines in a 3D DRAM

An infinite uniform row of precharged, floating bitlines shares charge with opened cells. Each line has linear capacitance C0 to fixed nodes (cell included) and Cc to each of its two neighbours. For injected charges qₙ = ±q, the signals vₙ relative to the precharge level obey C0·vₙ + Cc(2vₙ−vₙ₋₁−vₙ₊₁) = qₙ.

The theorems are algebraic steps in the variable u = √(1+4k), where k = Cc/C0. Thus (u²−1)/4 is k, and (u−1)/(u+1) is the decay ratio λ in the response λ^|n|/(u·C0) to a unit charge on line 0.

In the worst pattern a victim line injects +q and all others −q. The victim's signal is V = (q/C0)(2−u)/u, and each neighbour's is (q/C0)(2λ/u−1). With A = (u²−1)/[u²(2−u)], the sensitivities at fixed q are ∂lnV/∂lnCc = −A and ∂lnV/∂lnC0 = A−1.
-/

open Real

namespace WorstPatternSignalOfCoupledVertical

/-- For u > 0 and u ≠ 1, the decay ratio λ = (u−1)/(u+1) and the coupling ratio k = (u²−1)/4 satisfy k(λ + 1/λ) = 1 + 2k, the condition for charge conservation on the lines with no injected charge. -/
theorem decay_ratio_solves_characteristic_equation (u : ℝ) (hu : 0 < u) (hne : u - 1 ≠ 0) :
    (u ^ 2 - 1) / 4 * ((u - 1) / (u + 1) + (u + 1) / (u - 1)) = 1 + 2 * (u ^ 2 - 1) / 4 := by
  field_simp
  ring

/-- For u > 0, the factor 1 + 2k(1−λ), which multiplies C0 in the charge balance of the line holding the unit charge, equals u. -/
theorem source_line_capacitance_factor_eq_u (u : ℝ) (hu : 0 < u) :
    1 + 2 * (u ^ 2 - 1) / 4 * (1 - (u - 1) / (u + 1)) = u := by
  field_simp
  ring

/-- For u > 0 and u ≠ 2, the expression A − 1 for the sensitivity of the worst-pattern signal to C0 equals (u³−u²−1)/[u²(2−u)]. -/
theorem fixed_capacitance_sensitivity_closed_form (u : ℝ) (hu : 0 < u) (hne : u ^ 2 * (2 - u) ≠ 0) :
    (u ^ 2 - 1) / (u ^ 2 * (2 - u)) - 1 = (u ^ 3 - u ^ 2 - 1) / (u ^ 2 * (2 - u)) := by
  grind

/-- For u > 0, the expression 2λ/u − 1 for the worst-pattern signal of the victim's nearest neighbour, in units of q/C0, equals −(u²−u+2)/[u(u+1)]. -/
theorem worst_pattern_neighbour_signal_closed_form (u : ℝ) (hu : 0 < u) :
    2 * ((u - 1) / (u + 1)) / u - 1 = (-(u ^ 2 - u + 2)) / (u * (u + 1)) := by
  field_simp
  ring

end WorstPatternSignalOfCoupledVertical
